import Mathlib

/-!
# Surface energies of BaO- and TiO₂-terminated BaTiO₃(001) slabs

Symmetric BaTiO₃(001) slabs with two equivalent faces are terminated by BaO or by TiO₂. Energies are measured from bulk BaO and bulk TiO₂. On this scale f is the energy of bulk BaTiO₃ per formula unit and x is the chemical potential of TiO₂. Equilibrium with bulk BaTiO₃ is assumed, so the chemical potential of BaO is f − x. S is the area of the surface cell on one face. The surface energy is the slab energy per surface cell minus the reservoir cost of its BaO and TiO₂ units, divided by 2S.

GB is the energy per surface cell of the TiO₂-terminated slab, with m BaO and m + 1 TiO₂ layers. GA is that of the BaO-terminated slab, with m + 1 BaO and m TiO₂ layers, except in the theorem on peeling, where it has m and m − 1.
-/

open Real

namespace SurfaceEnergiesOfBaoAndTio

/-- The surface energy of the BaO-terminated slab equals (GA − (m + 1)f + x)/(2S) once the chemical potential of BaO is written as f − x. -/
theorem bao_terminated_surface_energy_in_tio2_potential (S m x f GA : ℝ) (hS : 0 < S) (hm : 0 < m) :
    (GA - (m + 1) * (f - x) - m * x) / (2 * S) = (GA - (m + 1) * f + x) / (2 * S) := by
  ring

/-- The surface energy of the TiO₂-terminated slab equals (GB − m f − x)/(2S) once the chemical potential of BaO is written as f − x. -/
theorem tio2_terminated_surface_energy_in_tio2_potential (S m x f GB : ℝ) (hS : 0 < S) (hm : 0 < m) :
    (GB - m * (f - x) - (m + 1) * x) / (2 * S) = (GB - m * f - x) / (2 * S) := by
  ring

/-- The derivative of the BaO-terminated slab's surface energy with respect to the TiO₂ chemical potential is 1/(2S). -/
theorem deriv_bao_terminated_surface_energy (S m x f GA : ℝ) (hS : 0 < S) (hm : 0 < m) :
    deriv (fun x ↦ (GA - (m + 1) * (f - x) - m * x) / (2 * S)) x = 1 / (2 * S) := by
  have hder : HasDerivAt (fun x ↦ (GA - (m + 1) * (f - x) - m * x) / (2 * S)) _ x :=
    (((((hasDerivAt_id' _).const_sub f).const_mul (m + 1)).const_sub GA).fun_sub ((hasDerivAt_id' _).const_mul m)).div_const (2 * S)
  rw [hder.deriv]
  ring

/-- The derivative of the TiO₂-terminated slab's surface energy with respect to the TiO₂ chemical potential is −1/(2S). -/
theorem deriv_tio2_terminated_surface_energy (S m x f GB : ℝ) (hS : 0 < S) (hm : 0 < m) :
    deriv (fun x ↦ (GB - m * (f - x) - (m + 1) * x) / (2 * S)) x = (-1) / (2 * S) := by
  have hder : HasDerivAt (fun x ↦ (GB - m * (f - x) - (m + 1) * x) / (2 * S)) _ x :=
    (((((hasDerivAt_id' _).const_sub f).const_mul m).const_sub GB).fun_sub ((hasDerivAt_id' _).const_mul (m + 1))).div_const (2 * S)
  rw [hder.deriv]
  ring

/-- Peeling one TiO₂ layer off each face of the TiO₂-terminated slab leaves a BaO-terminated slab with m BaO and m − 1 TiO₂ layers. The surface energy of the peeled slab minus that of the original has derivative 1/S with respect to the TiO₂ chemical potential. -/
theorem deriv_surface_energy_difference_on_peeling (S m x f GA GB : ℝ) (hS : 0 < S) (hm : 0 < m) :
    deriv (fun x ↦ (GA - m * (f - x) - (m - 1) * x) / (2 * S) - (GB - m * (f - x) - (m + 1) * x) / (2 * S)) x = 1 / S := by
  have hder : HasDerivAt (fun x ↦ (GA - m * (f - x) - (m - 1) * x) / (2 * S) - (GB - m * (f - x) - (m + 1) * x) / (2 * S)) _ x :=
    ((((((hasDerivAt_id' _).const_sub f).const_mul m).const_sub GA).fun_sub ((hasDerivAt_id' _).const_mul (m - 1))).div_const (2 * S)).fun_sub ((((((hasDerivAt_id' _).const_sub f).const_mul m).const_sub GB).fun_sub ((hasDerivAt_id' _).const_mul (m + 1))).div_const (2 * S))
  rw [hder.deriv]
  ring

/-- The mean of the two surface energies equals the energy of both slabs together minus that of 2m + 1 formula units of bulk BaTiO₃, divided by the area 4S of the four faces. This is the cleavage energy per area of created face, and it does not contain the TiO₂ chemical potential. -/
theorem mean_surface_energy_eq_cleavage_energy_per_face (S m x f GA GB : ℝ) (hS : 0 < S) (hm : 0 < m) :
    ((GA - (m + 1) * (f - x) - m * x) / (2 * S) + (GB - m * (f - x) - (m + 1) * x) / (2 * S)) / 2 = (GA + GB - (2 * m + 1) * f) / (4 * S) := by
  ring

end SurfaceEnergiesOfBaoAndTio
